import Mathlib

/-!
# Spin-orbital exchange on a bond with two degenerate orbitals

Electrons hop between two sites with amplitude −t, keeping their spin and their orbital, one of two degenerate ones. The exchange is taken to second order in t. U is the Coulomb energy of two electrons in one orbital and J the Hund coupling, with U − 2J as the Coulomb energy between different orbitals.

The first theorem concerns one electron per site at J = 0, with energies in units of t²/U. The real numbers ss and tt stand for the products s₁·s₂ of the two spins 1/2 and τ₁·τ₂ of the two orbital pseudospins 1/2.

In the second theorem each site holds a further electron in a third orbital, which does not hop, and the two spins on a site form S = 1. Exchange coefficients there multiply S₁·S₂ and are in units of t²; a positive one favours antiparallel spins.
-/

open Real

namespace SpinOrbitalExchangeOnABond

/-- For positive values of ss and tt, the exchange energy written with spin and orbital singlet and triplet projectors equals the one written with the product of the spin swap and the orbital swap. -/
theorem projector_form_eq_swap_form_without_hund_coupling (ss tt : ℝ) (hss : 0 < ss) (htt : 0 < tt) :
    (-4) * ((3 / 4 + ss) * (1 / 4 - tt) + (1 / 4 - ss) * (3 / 4 + tt)) = 2 * ((2 * ss + 1 / 2) * (2 * tt + 1 / 2) - 1) := by
  ring

/-- The average of the exchange coefficients of the orbital singlet, −4/(3(U − 3J)) + 1/(3U), and of the orbital triplet state with the electrons in different orbitals, 1/U, equals −(2/3)(1/(U − 3J) − 1/U). This average is the spin exchange for mobile electrons fixed in different orbitals on the two sites. -/
theorem fixed_alternating_orbital_exchange_eq_average (U J : ℝ) (hU : 0 < U) (hJ : 0 < J) (hne : 3 * (U - 3 * J) ≠ 0) (hne1 : U - 3 * J ≠ 0) :
    ((-4) / (3 * (U - 3 * J)) + 1 / (3 * U) + 1 / U) / 2 = (-2) / 3 * (1 / (U - 3 * J) - 1 / U) := by
  field_simp
  ring

end SpinOrbitalExchangeOnABond
